import Mathlib

/-!
# B2 order kinetics in an alloy of two-site cells

In an equiatomic alloy AB with B2 order, each cell has one α site and one β site and holds one A and one B atom. Its state s is +1 with A on α and −1 with A on β. The order parameter m is the mean of s over all cells. A cell draws independent random partners, whose states sum to h, and takes a new state with Boltzmann weights for the energy −J·s·h, where J > 0. Its mean new state is tanh(k·h), with k = J/(k_B·T). For three partners, avg is the average of tanh(k·h) over their states.

With three partners, at fixed temperature, m follows dm/dt = g·m − w·m³ below the transition temperature and dm/dt = −g·m − w·m³ above it, with g and w positive. At time t, m² is u below the transition and v above it; u0 is m² at time zero.
-/

open Real

namespace BOrderKineticsInAnAlloy

/-- With two random partners, the average new state of a cell is the order parameter times tanh(2k). -/
theorem two_partner_average_linear_in_order (m k : ℝ) (hm : 0 < m) (hk : 0 < k) :
    ((1 + m) / 2) ^ 2 * tanh (2 * k) - ((1 - m) / 2) ^ 2 * tanh (2 * k) = m * tanh (2 * k) := by
  ring

/-- With three random partners, the average new state of a cell is exactly a linear term plus a cubic term in the order parameter. -/
theorem three_partner_average_cubic_in_order (m k avg : ℝ) (hm : 0 < m) (hk : 0 < k)
    (eavg : avg = ((1 + m) / 2) ^ 3 * tanh (3 * k) + 3 * ((1 + m) / 2) ^ 2 * ((1 - m) / 2) * tanh k - 3 * ((1 + m) / 2) * ((1 - m) / 2) ^ 2 * tanh k - ((1 - m) / 2) ^ 3 * tanh (3 * k)) :
    avg = 3 * (tanh k + tanh (3 * k)) * m / 4 - (3 * tanh k - tanh (3 * k)) * m ^ 3 / 4 := by
  subst eavg
  ring

/-- Below the transition temperature, the closed formula for the squared order parameter u satisfies the rate equation du/dt = 2(g·u − w·u²). -/
theorem squared_order_rate_below_transition (g w u0 t u : ℝ) (hg : 0 < g) (hw : 0 < w) (hu0 : 0 < u0) (ht : 0 < t)
    (hne : 1 + (g / (w * u0) - 1) * exp ((-2) * g * t) ≠ 0)
    (eu : u = g / w / (1 + (g / (w * u0) - 1) * exp ((-2) * g * t))) :
    deriv (fun t ↦ g / w / (1 + (g / (w * u0) - 1) * exp ((-2) * g * t))) t = 2 * (g * u - w * u ^ 2) := by
  subst eu
  have hder : HasDerivAt (fun t ↦ g / w / (1 + (g / (w * u0) - 1) * exp ((-2) * g * t))) _ t :=
    (hasDerivAt_const _ (g / w)).fun_div ((((hasDerivAt_id' _).const_mul ((-2) * g)).exp.const_mul (g / (w * u0) - 1)).const_add 1) hne
  rw [hder.deriv]
  field_simp
  ring

/-- Above the transition temperature, the closed formula for the squared order parameter v satisfies the rate equation dv/dt = 2(−g·v − w·v²). -/
theorem squared_order_rate_above_transition (g w u0 t v : ℝ) (hg : 0 < g) (hw : 0 < w) (hu0 : 0 < u0) (ht : 0 < t)
    (hne : (1 + g / (w * u0)) * exp (2 * g * t) - 1 ≠ 0)
    (ev : v = g / w / ((1 + g / (w * u0)) * exp (2 * g * t) - 1)) :
    deriv (fun t ↦ g / w / ((1 + g / (w * u0)) * exp (2 * g * t) - 1)) t = 2 * ((-g) * v - w * v ^ 2) := by
  subst ev
  have hder : HasDerivAt (fun t ↦ g / w / ((1 + g / (w * u0)) * exp (2 * g * t) - 1)) _ t :=
    (hasDerivAt_const _ (g / w)).fun_div ((((hasDerivAt_id' _).const_mul (2 * g)).exp.const_mul (1 + g / (w * u0))).sub_const 1) hne
  rw [hder.deriv]
  field_simp
  ring

end BOrderKineticsInAnAlloy
